import Mathlib

/-!
# Charge collection efficiency of a Schottky diode under an electron beam

A steady electron beam generates electron–hole pairs in an n-type semiconductor behind a metal contact, uniformly from the interface down to the depth Rs. The depletion layer, of width ws, collects completely. Behind it lies a semi-infinite, field-free neutral base, in which holes diffuse and recombine with diffusion length Ls. The excess hole density is zero at the depletion edge and vanishes deep in the base.

The collection efficiency etaF is the fraction of generated pairs that appears as current. For Rs ≥ ws it is etaF = (ws + Ls·(1 − exp(−(Rs − ws)/Ls)))/Rs. This formula is the starting point here, and its derivatives with respect to Ls and Rs are calculated.
-/

open Real

namespace ChargeCollectionEfficiencyOfASchottky

/-- The derivative of the collection efficiency with respect to the diffusion length Ls, at fixed depletion width and generation depth, is (1 − (1 + x)·exp(−x))/Rs with x = (Rs − ws)/Ls. -/
theorem deriv_efficiency_wrt_diffusion_length (ws Ls Rs : ℝ) (hws : 0 < ws) (hLs : 0 < Ls) (hRs : 0 < Rs) :
    deriv (fun Ls ↦ (ws + Ls * (1 - exp ((-(Rs - ws)) / Ls))) / Rs) Ls = (1 - (1 + (Rs - ws) / Ls) * exp ((-(Rs - ws)) / Ls)) / Rs := by
  have hder : HasDerivAt (fun Ls ↦ (ws + Ls * (1 - exp ((-(Rs - ws)) / Ls))) / Rs) _ Ls :=
    (((hasDerivAt_id' _).fun_mul (((hasDerivAt_const _ (-(Rs - ws))).fun_div (hasDerivAt_id' _) (by positivity)).exp.const_sub 1)).const_add ws).div_const Rs
  rw [hder.deriv]
  field_simp
  ring

/-- The product of generation depth and collection efficiency has the derivative exp(−(Rs − ws)/Ls) with respect to the generation depth Rs. -/
theorem deriv_depth_mul_efficiency_wrt_depth (ws Ls Rs : ℝ) (hws : 0 < ws) (hLs : 0 < Ls) (hRs : 0 < Rs) :
    deriv (fun Rs ↦ Rs * ((ws + Ls * (1 - exp ((-(Rs - ws)) / Ls))) / Rs)) Rs = exp ((-(Rs - ws)) / Ls) := by
  have hder : HasDerivAt (fun Rs ↦ Rs * ((ws + Ls * (1 - exp ((-(Rs - ws)) / Ls))) / Rs)) _ Rs :=
    (hasDerivAt_id' _).fun_mul (((((((hasDerivAt_id' _).sub_const ws).fun_neg.div_const Ls).exp.const_sub 1).const_mul Ls).const_add ws).fun_div (hasDerivAt_id' _) (by positivity))
  rw [hder.deriv]
  field_simp
  ring

/-- The derivative of the collection efficiency with respect to the generation depth Rs is the difference between exp(−(Rs − ws)/Ls) and the efficiency itself, divided by Rs. -/
theorem deriv_efficiency_wrt_generation_depth (ws Ls Rs etaF : ℝ) (hws : 0 < ws) (hLs : 0 < Ls) (hRs : 0 < Rs)
    (eetaF : etaF = (ws + Ls * (1 - exp ((-(Rs - ws)) / Ls))) / Rs) :
    deriv (fun Rs ↦ (ws + Ls * (1 - exp ((-(Rs - ws)) / Ls))) / Rs) Rs = (exp ((-(Rs - ws)) / Ls) - etaF) / Rs := by
  subst eetaF
  have hder : HasDerivAt (fun Rs ↦ (ws + Ls * (1 - exp ((-(Rs - ws)) / Ls))) / Rs) _ Rs :=
    ((((((hasDerivAt_id' _).sub_const ws).fun_neg.div_const Ls).exp.const_sub 1).const_mul Ls).const_add ws).fun_div (hasDerivAt_id' _) (by positivity)
  rw [hder.deriv]
  field_simp

end ChargeCollectionEfficiencyOfASchottky
